import Mathlib

/-!
# Surface fields of a fully depleted silicon film at threshold

The p-type silicon film of an n-channel transistor has thickness t and uniform acceptor density N_A. It is at threshold and fully depleted (t ≤ Wm), with the inversion charge set to zero. The position x runs from the front surface (x = 0) to the back surface (x = t). The potential ψ, measured from neutral p-type material, is 2f at the front, where f is the Fermi potential of the film. Accumulated holes pin it to 0 at the back. With a = q·N_A/ε, where q is the elementary charge and ε the permittivity of silicon, the potential profile is ψ(x) = 2f(1 − x/t) − a·x(t − x)/2.

The field is −dψ/dx. Es = 2f/t + a·t/2 and Eb = 2f/t − a·t/2 are its values just inside the front and back surfaces. Wm = √(4f/a) is the maximum depletion width.
-/

open Real

namespace SurfaceFieldsOfAFullyDepleted

/-- The potential profile takes the threshold value 2f at the front surface, x = 0. -/
theorem potential_at_front_surface (t a f : ℝ) (ht : 0 < t) (ha : 0 < a) (hf : 0 < f) :
    2 * f * (1 - 0 / t) - a * 0 * (t - 0) / 2 = 2 * f := by
  ring

/-- The potential profile is zero at the back surface, x = t. -/
theorem potential_at_back_surface (t a f : ℝ) (ht : 0 < t) (ha : 0 < a) (hf : 0 < f) :
    2 * f * (1 - t / t) - a * t * (t - t) / 2 = 0 := by
  field_simp
  ring

/-- The negative derivative of the potential profile with respect to x at the front surface is Es = 2f/t + a·t/2. -/
theorem front_field_from_potential (t a f Es : ℝ) (ht : 0 < t) (ha : 0 < a) (hf : 0 < f) (eEs : Es = 2 * f / t + a * t / 2) :
    -deriv (fun x ↦ 2 * f * (1 - x / t) - a * x * (t - x) / 2) 0 = Es := by
  subst eEs
  have hder : HasDerivAt (fun x ↦ 2 * f * (1 - x / t) - a * x * (t - x) / 2) _ 0 :=
    ((((hasDerivAt_id' _).div_const t).const_sub 1).const_mul (2 * f)).fun_sub ((((hasDerivAt_id' _).const_mul a).fun_mul ((hasDerivAt_id' _).const_sub t)).div_const 2)
  rw [hder.deriv]
  ring

/-- The negative derivative of the potential profile with respect to x at the back surface is Eb = 2f/t − a·t/2. -/
theorem back_field_from_potential (t a f Eb : ℝ) (ht : 0 < t) (ha : 0 < a) (hf : 0 < f) (eEb : Eb = 2 * f / t - a * t / 2) :
    -deriv (fun x ↦ 2 * f * (1 - x / t) - a * x * (t - x) / 2) t = Eb := by
  subst eEb
  have hder : HasDerivAt (fun x ↦ 2 * f * (1 - x / t) - a * x * (t - x) / 2) _ t :=
    ((((hasDerivAt_id' _).div_const t).const_sub 1).const_mul (2 * f)).fun_sub ((((hasDerivAt_id' _).const_mul a).fun_mul ((hasDerivAt_id' _).const_sub t)).div_const 2)
  rw [hder.deriv]
  ring

/-- For a film as thick as the maximum depletion width Wm, the expression for the front field equals a·Wm. -/
theorem front_field_at_maximum_depletion_width (a f Wm : ℝ) (ha : 0 < a) (hf : 0 < f) (eWm : Wm = √(4 * f / a)) :
    2 * f / Wm + a * Wm / 2 = a * Wm := by
  subst eWm
  grind

/-- The square of the front field exceeds the square of the back field by 4·a·f, an amount that does not depend on the film thickness. -/
theorem difference_of_squared_surface_fields (t a f Eb Es : ℝ) (ht : 0 < t) (ha : 0 < a) (hf : 0 < f)
    (eEb : Eb = 2 * f / t - a * t / 2) (eEs : Es = 2 * f / t + a * t / 2) :
    Es ^ 2 - Eb ^ 2 = 4 * a * f := by
  subst eEs eEb
  field_simp
  ring

end SurfaceFieldsOfAFullyDepleted
